import Mathlib

/-!
# Frequency modulation and the decay exponent of a two-pulse photon echo

Eu³⁺ ions in Y₂O₃ are modelled as independent two-level ions driven by instantaneous π/2 and π pulses separated by a delay u. Each transition's angular frequency undergoes stationary, zero-mean Gaussian modulation with correlation function D² exp(−|t|/k), where D is the root-mean-square amplitude and k the correlation time. The phase accumulated over a duration t has variance 2g(t), with g(t) = D²k²(exp(−t/k) + t/k − 1); gu denotes g(u). At the echo, modulation reduces the polarisation amplitude by the factor exp(−Φ), with Φ = 4g(u) − g(2u). The slow-modulation limit (u ≪ k) of Φ is 2D²u³/(3k). For another correlation time k′ ≪ u, the fast-modulation limit is 2D²k′u. These expressions are taken as premises, and u, D and k are positive.
-/

open Real

namespace FrequencyModulationAndTheDecayExponent

/-- The echo dephasing exponent Φ = 4g(u) − g(2u) equals D²k²(2u/k − 3 + 4 exp(−u/k) − exp(−2u/k)). -/
theorem echo_dephasing_exponent_closed_form (u D k gu : ℝ) (hu : 0 < u) (hD : 0 < D) (hk : 0 < k)
    (egu : gu = D ^ 2 * k ^ 2 * (exp ((-u) / k) + u / k - 1)) :
    4 * gu - D ^ 2 * k ^ 2 * (exp ((-(2 * u)) / k) + 2 * u / k - 1) = D ^ 2 * k ^ 2 * (2 * u / k - 3 + 4 * exp ((-u) / k) - exp ((-2) * u / k)) := by
  subst egu
  ring

/-- At the correlation time k′ = u²/(3k), the fast-modulation exponent 2D²k′u equals the slow-modulation exponent 2D²u³/(3k) for correlation time k, with the same amplitude D and delay u. -/
theorem fast_exponent_equals_slow_exponent_at_crossover (u D k : ℝ) (hu : 0 < u) (hD : 0 < D) (hk : 0 < k) :
    2 * D ^ 2 * (u ^ 2 / (3 * k)) * u = 2 * D ^ 2 * u ^ 3 / (3 * k) := by
  ring

end FrequencyModulationAndTheDecayExponent
